import Mathlib

/-!
# Minimum current of an ambipolar bilayer graphene transistor

A gapped bilayer graphene channel (width W, length L) has mirror-image parabolic bands, local electrostatics, ideal contacts and no residual carriers. Electrons and holes share a constant mobility u and one local Fermi level. Here vg is the capacitance-weighted mean gate voltage, vd the drain voltage, vn and vp the electron and hole thresholds, and aa = Eg/(2e) half the gap in volts, so vn − vp = 2·aa. Per area, cq is each band's quantum capacitance, Cg the total gate capacitance and C = cq/(1 + rr), with rr = cq/Cg.

At zero temperature, for vd > vn − vp, with electrons at the source and holes at the drain, the current is I = uCW[(vg − vn)² + (vd − vg + vp)²]/(2L). At finite temperature and minimum current, the Fermi level at both ends, assumed degenerate, lies s volts inside a band.
-/

open Real

namespace MinimumCurrentOfAnAmbipolarBilayer

/-- For positive vn, vp and vd, the factor (vg − vn)² + (vd − vg + vp)² of the zero-temperature current has zero derivative with respect to the gate voltage at vg = (vd + vn + vp)/2. -/
theorem zero_temperature_current_stationary_in_gate_voltage (vn vp vd : ℝ) (hvn : 0 < vn) (hvp : 0 < vp) (hvd : 0 < vd) :
    deriv (fun vg ↦ (vg - vn) ^ 2 + (vd - vg + vp) ^ 2) ((vd + vn + vp) / 2) = 0 := by
  have hder : HasDerivAt (fun vg ↦ (vg - vn) ^ 2 + (vd - vg + vp) ^ 2) _ ((vd + vn + vp) / 2) :=
    (((hasDerivAt_id' _).sub_const vn).fun_pow 2).fun_add ((((hasDerivAt_id' _).const_sub vd).add_const vp).fun_pow 2)
  rw [hder.deriv]
  ring

/-- At vg = (vd + vn + vp)/2, the zero-temperature current in units of uCW/L equals (vd − vn + vp)²/4. -/
theorem zero_temperature_current_at_stationary_point (vn vp vd : ℝ) (hvn : 0 < vn) (hvp : 0 < vp) (hvd : 0 < vd) :
    (((vd + vn + vp) / 2 - vn) ^ 2 + (vd - (vd + vn + vp) / 2 + vp) ^ 2) / 2 = (vd - vn + vp) ^ 2 / 4 := by
  ring

/-- With s = (vd − 2·aa)/(2(1 + rr)), the s² terms of the finite-temperature minimum current, 2(cq/2 + cq·rr/2)s² in units of uW/L, equal the zero-temperature square law C(vd − 2·aa)²/4. -/
theorem s_squared_terms_sum_to_zero_temperature_square_law (vd cq rr aa : ℝ) (hvd : 0 < vd) (hcq : 0 < cq) (hrr : 0 < rr) (haa : 0 < aa) :
    2 * (cq / 2 + cq * rr / 2) * ((vd - 2 * aa) / (2 * (1 + rr))) ^ 2 = cq / (1 + rr) * (vd - 2 * aa) ^ 2 / 4 := by
  field_simp
  ring

end MinimumCurrentOfAnAmbipolarBilayer
